import Mathlib

/-!
# Edge noise, acid count and quencher in a model EUV resist

In a model EUV resist, a cell holds independent Poisson numbers of acids and quenchers. The acid mean is proportional to dose times image intensity I(x); the quencher mean qq depends on neither dose nor position x. Each quencher neutralises one acid. The line edge lies where acids minus quenchers reach the threshold TT, so the acid mean at the mean edge position is aa = TT + qq. The scaled noise ss = σL is the standard deviation σ of edge position times the image log-slope L = d(ln I)/dx there. To first order in the fluctuations, ss = √(aa + qq)/aa, so ss² = (2·aa − TT)/aa². The dose ratio is uu = D₀/D₁ = TT/aa, where D₀ without quencher and D₁ with quencher print the same mean edge in otherwise identical resists. Hence aa = (2 − uu)/ss².
-/

open Real

namespace EdgeNoiseAcidCountAndQuencher

/-- For positive ss and uu, with the inferred acid mean aa = (2 − uu)/ss² nonzero, the relative sensitivity of aa to the scaled noise at fixed dose ratio is (ss/aa)·∂aa/∂ss = −2. -/
theorem acid_mean_relative_sensitivity_to_scaled_noise (ss uu : ℝ) (hss : 0 < ss) (huu : 0 < uu) (hne : (2 - uu) / ss ^ 2 ≠ 0) :
    ss * deriv (fun ss ↦ (2 - uu) / ss ^ 2) ss / ((2 - uu) / ss ^ 2) = -2 := by
  have hder : HasDerivAt (fun ss ↦ (2 - uu) / ss ^ 2) _ ss :=
    (hasDerivAt_const _ (2 - uu)).fun_div ((hasDerivAt_id' _).fun_pow 2) (by positivity)
  rw [hder.deriv]
  grind

/-- For positive ss and uu, with the inferred acid mean aa = (2 − uu)/ss² nonzero, the relative sensitivity of aa to the dose ratio at fixed scaled noise is (uu/aa)·∂aa/∂uu = −uu/(2 − uu). -/
theorem acid_mean_relative_sensitivity_to_dose_ratio (ss uu : ℝ) (hss : 0 < ss) (huu : 0 < uu) (hne : (2 - uu) / ss ^ 2 ≠ 0)
    (hne1 : 2 - uu ≠ 0) :
    uu * deriv (fun uu ↦ (2 - uu) / ss ^ 2) uu / ((2 - uu) / ss ^ 2) = (-uu) / (2 - uu) := by
  have hder : HasDerivAt (fun uu ↦ (2 - uu) / ss ^ 2) _ uu :=
    ((hasDerivAt_id' _).const_sub 2).div_const (ss ^ 2)
  rw [hder.deriv]
  field_simp

/-- At fixed acid mean aa > 0, the derivative of the scaled noise √(aa + qq)/aa with respect to the quencher mean qq > 0 is 1/(2·aa·√(aa + qq)). -/
theorem scaled_noise_derivative_wrt_quencher_at_fixed_acid_mean (aa qq : ℝ) (haa : 0 < aa) (hqq : 0 < qq) :
    deriv (fun qq ↦ √(aa + qq) / aa) qq = 1 / (2 * aa * √(aa + qq)) := by
  have hder : HasDerivAt (fun qq ↦ √(aa + qq) / aa) _ qq :=
    (((hasDerivAt_id' _).const_add aa).sqrt (by positivity)).div_const aa
  rw [hder.deriv]
  ring

/-- For positive threshold TT and quencher mean qq, the squared scaled noise (2·aa − TT)/aa² with TT + qq substituted for aa equals (TT + 2·qq)/(TT + qq)². -/
theorem squared_scaled_noise_in_terms_of_threshold_and_quencher (TT qq : ℝ) (hTT : 0 < TT) (hqq : 0 < qq) :
    (2 * (TT + qq) - TT) / (TT + qq) ^ 2 = (TT + 2 * qq) / (TT + qq) ^ 2 := by
  ring

/-- At fixed threshold TT > 0, the derivative of the squared scaled noise (TT + 2·qq)/(TT + qq)² with respect to the quencher mean qq > 0 is −2·qq/(TT + qq)³. -/
theorem squared_scaled_noise_derivative_wrt_quencher_at_fixed_threshold (TT qq : ℝ) (hTT : 0 < TT) (hqq : 0 < qq) :
    deriv (fun qq ↦ (TT + 2 * qq) / (TT + qq) ^ 2) qq = (-2) * qq / (TT + qq) ^ 3 := by
  have hder : HasDerivAt (fun qq ↦ (TT + 2 * qq) / (TT + qq) ^ 2) _ qq :=
    (((hasDerivAt_id' _).const_mul 2).const_add TT).fun_div (((hasDerivAt_id' _).const_add TT).fun_pow 2) (by positivity)
  rw [hder.deriv]
  field_simp
  ring

end EdgeNoiseAcidCountAndQuencher
